import Mathlib

/-!
# Bond-enthalpy estimate of ligand exchange and the variance of its error

A metal M exchanges a ligand L at a surface: M–L + Z–H → M–Z + L–H. Temperature and pressure are fixed, and enthalpies of separate species add. The enthalpies are hA (metal species and surface before the step), hB (after breaking M–L), hC (after also breaking Z–H), hP (after forming M–Z), hL (free radical L), hH (hydrogen atom) and hLH (gas molecule LH). The step's bond dissociation enthalpies for M–L, Z–H, M–Z and L–H are q1, q2, q3 and q4.

Estimating n exchanges with one table of bond enthalpies gives each step a shared error, with root-mean-square value sc, and its own error, with root-mean-square value ss. These errors have zero mean and are mutually uncorrelated. Each step's total error thus has variance sc² + ss², and the summed error has variance n²·sc² + n·ss².
-/

open Real

namespace BondEnthalpyEstimateOfLigandExchange

/-- For one exchange, the enthalpies of the two broken bonds minus those of the two formed bonds, q1 + q2 − q3 − q4, equal the reaction enthalpy hP + hLH − hA. -/
theorem bond_enthalpy_balance_eq_exchange_enthalpy (hA hB hC hP hL hH hLH q1 q2 q3 q4 : ℝ) (eq1 : q1 = hB + hL - hA)
    (eq2 : q2 = hC + hH - hB) (eq3 : q3 = hC - hP) (eq4 : q4 = hL + hH - hLH) :
    q1 + q2 - q3 - q4 = hP + hLH - hA := by
  subst eq4 eq3 eq2 eq1
  ring

/-- For positive n, sc and ss, the variance expression n²·sc² + n·ss² equals the single-step variance sc² + ss² times n + n(n − 1)ρ. Here ρ = sc²/(sc² + ss²) is the correlation between the total errors of two different steps. -/
theorem error_variance_in_correlation_form (n sc ss : ℝ) (hn : 0 < n) (hsc : 0 < sc) (hss : 0 < ss) :
    (sc ^ 2 + ss ^ 2) * (n + n * (n - 1) * sc ^ 2 / (sc ^ 2 + ss ^ 2)) = n ^ 2 * sc ^ 2 + n * ss ^ 2 := by
  field_simp
  ring

end BondEnthalpyEstimateOfLigandExchange
